import Mathlib

/-!
# Reflecting grain boundaries in series: identities for transmission and resistance

Independent electrons cross a metal plug containing partially reflecting grain boundaries. Modes do not mix, and path probabilities add unless coherence is specified. By Landauer's formula, the conductance is 2e²/h times the sum of the mode transmissions.

In one mode, p and q are the reflection probabilities of two boundaries. For three identical coherent boundaries, p is the common reflection probability and ph the round-trip phase in the first grain; averaging over the second grain's phase adds p/(1−p) to the first pair's inverse transmission.

For two modes, y and z are their inverse transmissions, and resistances are in units of the Sharvin resistance h/(4e²). The number of identical boundaries is nn, and ra and rc are one boundary's reflection-to-transmission ratios in the two modes. With ballistic grains, the inverse transmissions are 1+nn·ra and 1+nn·rc.
-/

open Real

namespace ReflectingGrainBoundariesInSeriesIdentities

/-- For two boundaries with combined incoherent transmission T = (1−p)(1−q)/(1−pq), the ratio of reflection to transmission (1−T)/T equals the sum of the individual ratios, p/(1−p) + q/(1−q). -/
theorem reflection_to_transmission_ratio_adds_for_two_boundaries (p q : ℝ) (hp : 0 < p) (hq : 0 < q) (hne : (1 - p) * (1 - q) / (1 - p * q) ≠ 0)
    (hne1 : 1 - p * q ≠ 0) (hne2 : 1 - p ≠ 0) (hne3 : 1 - q ≠ 0) :
    (1 - (1 - p) * (1 - q) / (1 - p * q)) / ((1 - p) * (1 - q) / (1 - p * q)) = p / (1 - p) + q / (1 - q) := by
  field_simp
  ring

/-- Adding a third boundary's ratio p/(1−p) to the inverse transmission (1 + p² − 2p·cos ph)/(1−p)² of a coherent pair and taking the reciprocal gives the transmission (1−p)²/(1 + p − 2p·cos ph). -/
theorem coherent_pair_in_series_with_third_boundary (p ph : ℝ) (hp : 0 < p)
    (hne : (1 + p ^ 2 - 2 * p * cos ph) / (1 - p) ^ 2 + p / (1 - p) ≠ 0)
    (hne1 : (1 - p) ^ 2 ≠ 0) (hne2 : 1 - p ≠ 0) (hne3 : 1 + p - 2 * p * cos ph ≠ 0) :
    1 / ((1 + p ^ 2 - 2 * p * cos ph) / (1 - p) ^ 2 + p / (1 - p)) = (1 - p) ^ 2 / (1 + p - 2 * p * cos ph) := by
  field_simp
  ring

/-- The resistance 2/(1/y + 1/z) of two parallel modes, in units of the Sharvin resistance, equals the mean inverse transmission (y+z)/2 minus the square of the half-difference (y−z)/2 divided by that mean. -/
theorem two_mode_resistance_eq_mean_minus_correction (y z : ℝ) (hy : 0 < y) (hz : 0 < z) :
    2 / (1 / y + 1 / z) = (y + z) / 2 - ((y - z) / 2) ^ 2 / ((y + z) / 2) := by
  field_simp
  ring

/-- For two modes with ballistic grains, the added resistance per boundary, in units of the Sharvin resistance, equals the mean ratio (ra+rc)/2 minus nn·((ra−rc)/2)²/(1 + nn·(ra+rc)/2). -/
theorem added_resistance_per_boundary_for_two_modes (nn ra rc : ℝ) (hnn : 0 < nn) (hra : 0 < ra) (hrc : 0 < rc) :
    (2 / (1 / (1 + nn * ra) + 1 / (1 + nn * rc)) - 1) / nn = (ra + rc) / 2 - nn * ((ra - rc) / 2) ^ 2 / (1 + nn * (ra + rc) / 2) := by
  field_simp
  ring

end ReflectingGrainBoundariesInSeriesIdentities
